import Mathlib

/-!
# Potential inside a uniformly charged nucleus and the fall-off length of the electron density

An atomic nucleus is modelled as a uniformly charged sphere of radius b. An electron inside it, at distance s from the centre, has potential energy U(s; b) = −zk·(3 − s²/b²)/(2b), where zk stands for Ze²/(4πε₀) and Z is the nuclear charge number. The number lam is a positive, dimensionless scale factor.

The electron density inside the nucleus is assumed to be ρ(s) = p0·(1 − s²/ℓ²), with fall-off length ℓ. Here p0 is the density at the centre and p1 is the spherically averaged density at a fixed distance r₁ inside the nucleus. For p0 > p1 > 0 this gives ℓ = r₁·√(p0/(p0 − p1)), so log(p0/(p0 − p1))/2 is ln(ℓ/r₁).
-/

open Real

namespace PotentialInsideAUniformlyChargedNucleus

/-- The potential energy inside the nucleus obeys U(s/lam; b) = lam·U(s; lam·b). That is, it is homogeneous of degree −1 in the electron's distance and the nuclear radius together. -/
theorem inner_potential_scaling (s lam b zk : ℝ) (hs : 0 < s) (hlam : 0 < lam) (hb : 0 < b) (hzk : 0 < zk) :
    (-zk) * (3 - (s / lam) ^ 2 / b ^ 2) / (2 * b) = lam * ((-zk) * (3 - s ^ 2 / (lam * b) ^ 2) / (2 * lam * b)) := by
  field_simp

/-- At fixed electron distance s, the potential energy inside the nucleus satisfies b·∂U/∂b = (3·zk/(2b))·(1 − s²/b²). -/
theorem radius_times_radius_derivative_of_inner_potential (s b zk : ℝ) (hs : 0 < s) (hb : 0 < b) (hzk : 0 < zk) :
    b * deriv (fun b ↦ (-zk) * (3 - s ^ 2 / b ^ 2) / (2 * b)) b = 3 * zk / (2 * b) * (1 - s ^ 2 / b ^ 2) := by
  have hder : HasDerivAt (fun b ↦ (-zk) * (3 - s ^ 2 / b ^ 2) / (2 * b)) _ b :=
    ((((hasDerivAt_const _ (s ^ 2)).fun_div ((hasDerivAt_id' _).fun_pow 2) (by positivity)).const_sub 3).const_mul (-zk)).fun_div ((hasDerivAt_id' _).const_mul 2) (by positivity)
  rw [hder.deriv]
  field_simp
  ring

/-- At fixed p1, the derivative of ln(ℓ/r₁) with respect to the central density p0 is −p1/(2·p0·(p0 − p1)). -/
theorem log_falloff_length_derivative_wrt_central_density (p0 p1 : ℝ) (hp0 : 0 < p0) (hp1 : 0 < p1) (hne : p0 - p1 ≠ 0)
    (hne1 : 2 * p0 * (p0 - p1) ≠ 0) :
    deriv (fun p0 ↦ log (p0 / (p0 - p1)) / 2) p0 = (-p1) / (2 * p0 * (p0 - p1)) := by
  have hder : HasDerivAt (fun p0 ↦ log (p0 / (p0 - p1)) / 2) _ p0 :=
    (((hasDerivAt_id' _).fun_div ((hasDerivAt_id' _).sub_const p1) hne).log (by positivity)).div_const 2
  rw [hder.deriv]
  field_simp
  ring

/-- At fixed p0, the derivative of ln(ℓ/r₁) with respect to the density p1 at distance r₁ is p0/(2·p0·(p0 − p1)). -/
theorem log_falloff_length_derivative_wrt_off_centre_density (p0 p1 : ℝ) (hp0 : 0 < p0) (hp1 : 0 < p1) (hne : p0 - p1 ≠ 0)
    (hne1 : 2 * p0 * (p0 - p1) ≠ 0) :
    deriv (fun p1 ↦ log (p0 / (p0 - p1)) / 2) p1 = p0 / (2 * p0 * (p0 - p1)) := by
  have hder : HasDerivAt (fun p1 ↦ log (p0 / (p0 - p1)) / 2) _ p1 :=
    (((hasDerivAt_const _ p0).fun_div ((hasDerivAt_id' _).const_sub p0) hne).log (by positivity)).div_const 2
  rw [hder.deriv]
  field_simp
  ring

end PotentialInsideAUniformlyChargedNucleus
